import Mathlib

/-!
# Energy and pressure of a molecular condensate of fermion pairs

A dilute zero-temperature gas of two-spin-state fermions (such as ⁴⁰K) of mass m and total density n is paired into dimers; a > 0 is the scattering length, hb is ħ. The dimer–dimer and atom–dimer scattering lengths are r·a and s·a, giving couplings g_dd = 2πħ²ra/m and g_ad = 3πħ²sa/m. Dimers of density n_d = n/2 are assumed to have energy density −bS·n_d + g_dd·n_d²(1 + lS)/2, where bS = ħ²/(ma²) is the binding energy and lS = CL·√(n(ra)³/2), with CL = 128/(15√π), the relative Lee–Huang–Yang correction. eS = πħ²ran/(4m) is the mean-field energy per atom, ES the total energy per atom, pS the pressure. Below a Feshbach resonance at field B₀, a = a_bg(1 + L/x), with background length a_bg, x = B₀ − B and width L. In the last theorem L is instead the condensate radius in a harmonic trap of angular frequency w.
-/

open Real

namespace EnergyAndPressureOfAMolecular

/-- The energy density of the dimers at dimer density n/2, divided by the atom density n, equals the energy per atom ES = −bS/2 + eS(1 + lS). -/
theorem energy_per_atom_from_dimer_energy_density (n a m hb r bS eS CL lS ES : ℝ) (hn : 0 < n) (ha : 0 < a) (hm : 0 < m) (hhb : 0 < hb)
    (hr : 0 < r) (ebS : bS = hb ^ 2 / (m * a ^ 2))
    (eeS : eS = π * hb ^ 2 * r * a * n / (4 * m)) (eCL : CL = 128 / (15 * √π))
    (elS : lS = CL * √(n * (r * a) ^ 3 / 2)) (eES : ES = (-bS) / 2 + eS * (1 + lS)) :
    ((-(hb ^ 2 / (m * a ^ 2))) * (n / 2) + 2 * π * hb ^ 2 * r * a / m * (n / 2) ^ 2 * (1 + 128 / (15 * √π) * √(n / 2 * (r * a) ^ 3)) / 2) / n = ES := by
  subst eES elS eCL eeS ebS
  field_simp
  ring

/-- The pressure, n² times the derivative of the energy per atom with respect to n, is pS = n·eS(1 + 3lS/2). The binding energy does not appear in it. -/
theorem pressure_from_energy_per_atom (n a m hb r eS CL lS pS : ℝ) (hn : 0 < n) (ha : 0 < a) (hm : 0 < m) (hhb : 0 < hb)
    (hr : 0 < r) (eeS : eS = π * hb ^ 2 * r * a * n / (4 * m)) (eCL : CL = 128 / (15 * √π))
    (elS : lS = CL * √(n * (r * a) ^ 3 / 2)) (epS : pS = n * eS * (1 + 3 * lS / 2)) :
    n ^ 2 * deriv (fun n ↦ (-(hb ^ 2 / (m * a ^ 2))) / 2 + π * hb ^ 2 * r * a * n / (4 * m) * (1 + 128 / (15 * √π) * √(n * (r * a) ^ 3 / 2))) n = pS := by
  subst epS elS eCL eeS
  have hder : HasDerivAt (fun n ↦ (-(hb ^ 2 / (m * a ^ 2))) / 2 + π * hb ^ 2 * r * a * n / (4 * m) * (1 + 128 / (15 * √π) * √(n * (r * a) ^ 3 / 2))) _ n :=
    ((((hasDerivAt_id' _).const_mul (π * hb ^ 2 * r * a)).div_const (4 * m)).fun_mul ((((((hasDerivAt_id' _).mul_const ((r * a) ^ 3)).div_const 2).sqrt (by positivity)).const_mul (128 / (15 * √π))).const_add 1)).const_add ((-(hb ^ 2 / (m * a ^ 2))) / 2)
  rw [hder.deriv]
  grind

/-- At fixed density and fixed ratio r, a times the derivative of the energy per atom with respect to a equals bS + eS(1 + 5lS/2). -/
theorem energy_per_atom_response_to_scattering_length (n a m hb r bS eS CL lS : ℝ) (hn : 0 < n) (ha : 0 < a) (hm : 0 < m) (hhb : 0 < hb)
    (hr : 0 < r) (ebS : bS = hb ^ 2 / (m * a ^ 2))
    (eeS : eS = π * hb ^ 2 * r * a * n / (4 * m)) (eCL : CL = 128 / (15 * √π))
    (elS : lS = CL * √(n * (r * a) ^ 3 / 2)) :
    a * deriv (fun a ↦ (-(hb ^ 2 / (m * a ^ 2))) / 2 + π * hb ^ 2 * r * a * n / (4 * m) * (1 + 128 / (15 * √π) * √(n * (r * a) ^ 3 / 2))) a = bS + eS * (1 + 5 * lS / 2) := by
  subst elS eCL eeS ebS
  have hder : HasDerivAt (fun a ↦ (-(hb ^ 2 / (m * a ^ 2))) / 2 + π * hb ^ 2 * r * a * n / (4 * m) * (1 + 128 / (15 * √π) * √(n * (r * a) ^ 3 / 2))) _ a :=
    (((hasDerivAt_const _ (hb ^ 2)).fun_div (((hasDerivAt_id' _).fun_pow 2).const_mul m) (by positivity)).fun_neg.div_const 2).fun_add (((((hasDerivAt_id' _).const_mul (π * hb ^ 2 * r)).mul_const n).div_const (4 * m)).fun_mul ((((((((hasDerivAt_id' _).const_mul r).fun_pow 3).const_mul n).div_const 2).sqrt (by positivity)).const_mul (128 / (15 * √π))).const_add 1))
  rw [hder.deriv]
  grind

/-- At fixed density and fixed ratio r, a times the derivative with respect to a of the Lee–Huang–Yang part of the pressure (the pressure minus its mean-field value n·eS) is 5/2 times that part, (3/2)·n·eS·lS. -/
theorem lee_huang_yang_pressure_scaling_exponent (n a m hb r eS CL lS : ℝ) (hn : 0 < n) (ha : 0 < a) (hm : 0 < m) (hhb : 0 < hb)
    (hr : 0 < r) (eeS : eS = π * hb ^ 2 * r * a * n / (4 * m)) (eCL : CL = 128 / (15 * √π))
    (elS : lS = CL * √(n * (r * a) ^ 3 / 2)) :
    a * deriv (fun a ↦ n * (π * hb ^ 2 * r * a * n / (4 * m)) * (1 + 3 * (128 / (15 * √π) * √(n * (r * a) ^ 3 / 2)) / 2) - n * (π * hb ^ 2 * r * a * n / (4 * m))) a = 5 / 2 * (3 * n * eS * lS / 2) := by
  subst elS eCL eeS
  have hder : HasDerivAt (fun a ↦ n * (π * hb ^ 2 * r * a * n / (4 * m)) * (1 + 3 * (128 / (15 * √π) * √(n * (r * a) ^ 3 / 2)) / 2) - n * (π * hb ^ 2 * r * a * n / (4 * m))) _ a :=
    ((((((hasDerivAt_id' _).const_mul (π * hb ^ 2 * r)).mul_const n).div_const (4 * m)).const_mul n).fun_mul ((((((((((hasDerivAt_id' _).const_mul r).fun_pow 3).const_mul n).div_const 2).sqrt (by positivity)).const_mul (128 / (15 * √π))).const_mul 3).div_const 2).const_add 1)).fun_sub (((((hasDerivAt_id' _).const_mul (π * hb ^ 2 * r)).mul_const n).div_const (4 * m)).const_mul n)
  rw [hder.deriv]
  grind

/-- For positive distance x = B₀ − B from the resonance and positive width L, minus the derivative of ln(1 + L/x) with respect to x, which is d ln a/dB, equals L/(x(x + L)). -/
theorem log_derivative_of_scattering_length_with_field (x L : ℝ) (hx : 0 < x) (hL : 0 < L) :
    -deriv (fun x ↦ log (1 + L / x)) x = L / (x * (x + L)) := by
  have hder : HasDerivAt (fun x ↦ log (1 + L / x)) _ x :=
    (((hasDerivAt_const _ L).fun_div (hasDerivAt_id' _) (by positivity)).const_add 1).log (by positivity)
  rw [hder.deriv]
  field_simp
  ring

/-- Take the potential of an unpaired atom at distance ρ from the trap centre to be the trap term m·w²ρ²/2 plus the mean field g_ad·n_d, with the dimer profile n_d = m·w²(L² − ρ²)/g_dd (no Lee–Huang–Yang correction). Its value at the centre minus its value at the condensate edge ρ = L is (3s/(2r) − 1/2)·m·w²L². -/
theorem unpaired_atom_potential_centre_minus_edge (a m hb r s w L : ℝ) (ha : 0 < a) (hm : 0 < m) (hhb : 0 < hb) (hr : 0 < r) (hs : 0 < s)
    (hw : 0 < w) (hL : 0 < L) :
    m * w ^ 2 * 0 ^ 2 / 2 + 3 * π * hb ^ 2 * s * a / m * m * w ^ 2 * (L ^ 2 - 0 ^ 2) / (2 * π * hb ^ 2 * r * a / m) - (m * w ^ 2 * L ^ 2 / 2 + 3 * π * hb ^ 2 * s * a / m * m * w ^ 2 * (L ^ 2 - L ^ 2) / (2 * π * hb ^ 2 * r * a / m)) = (3 * s / (2 * r) - 1 / 2) * m * w ^ 2 * L ^ 2 := by
  field_simp
  ring

end EnergyAndPressureOfAMolecular
